import Mathlib

/-!
# Mean lifetime of a bond under randomly switching stress

An initially intact bond breaks irreversibly at rate ka in stress state 1 and kb in state 2. The stress switches randomly either way at rate sw; both states are initially equally likely. All rates are positive, constant and independent of history.

The rate equations give the mean lifetime tau = Nn/(2·Dd), with Nn = ka+kb+4·sw and Dd = ka·kb+sw·(ka+kb); the theorems take this formula as given. The mean lifetime is tslow = (1/ka+1/kb)/2 for frozen stress and tfast = 1/kbar at the average rate kbar = (ka+kb)/2. The crossover switching rate is sstar = ka·kb/(ka+kb).

The survival probability at time t is Amin·exp(−lamM·t) + Aplu·exp(−lamP·t), with decay rates lamM = kbar+sw−rr, lamP = kbar+sw+rr and weights Amin = (1+sw/rr)/2, Aplu = (1−sw/rr)/2, where rr = √(sw²+dl²) and dl = (kb−ka)/2.
-/

open Real

namespace MeanLifetimeOfABondUnder

/-- The mean lifetime for frozen stress minus the lifetime at the average breaking rate equals (kb − ka)²/(2·ka·kb·(ka + kb)). -/
theorem frozen_minus_averaged_rate_lifetime (ka kb tfast tslow : ℝ) (hka : 0 < ka) (hkb : 0 < kb) (etfast : tfast = 2 / (ka + kb))
    (etslow : tslow = (1 / ka + 1 / kb) / 2) :
    tslow - tfast = (kb - ka) ^ 2 / (2 * ka * kb * (ka + kb)) := by
  subst etslow etfast
  field_simp
  ring

/-- When both breaking rates equal ka, the formula for the mean lifetime gives 1/ka at any positive switching rate. -/
theorem lifetime_for_equal_breaking_rates (ka sw : ℝ) (hka : 0 < ka) (hsw : 0 < sw) :
    (ka + ka + 4 * sw) / (2 * (ka * ka + sw * (ka + ka))) = 1 / ka := by
  field_simp
  ring

/-- The mean lifetime under switching minus the lifetime at the average breaking rate equals (kb − ka)²/(2·Dd·(ka + kb)). -/
theorem lifetime_minus_averaged_rate_lifetime (ka kb sw Dd Nn tau tfast : ℝ) (hka : 0 < ka) (hkb : 0 < kb) (hsw : 0 < sw)
    (eDd : Dd = ka * kb + sw * (ka + kb)) (eNn : Nn = ka + kb + 4 * sw)
    (etau : tau = Nn / (2 * Dd)) (etfast : tfast = 2 / (ka + kb)) :
    tau - tfast = (kb - ka) ^ 2 / (2 * Dd * (ka + kb)) := by
  subst etfast etau eNn eDd
  field_simp
  ring

/-- The mean lifetime equals tfast plus the fraction 1/(1 + sw/sstar) of the difference tslow − tfast. -/
theorem lifetime_interpolates_between_frozen_and_averaged_rate (ka kb sw sstar Dd Nn tau tfast tslow : ℝ) (hka : 0 < ka) (hkb : 0 < kb) (hsw : 0 < sw)
    (esstar : sstar = ka * kb / (ka + kb)) (eDd : Dd = ka * kb + sw * (ka + kb))
    (eNn : Nn = ka + kb + 4 * sw) (etau : tau = Nn / (2 * Dd))
    (etfast : tfast = 2 / (ka + kb)) (etslow : tslow = (1 / ka + 1 / kb) / 2) :
    tau = tfast + (tslow - tfast) / (1 + sw / sstar) := by
  subst etslow etfast etau eNn eDd esstar
  field_simp
  ring

/-- At the switching rate sstar, the formula for the mean lifetime gives the arithmetic mean of tslow and tfast. -/
theorem lifetime_is_halfway_at_crossover_rate (ka kb sstar tfast tslow : ℝ) (hka : 0 < ka) (hkb : 0 < kb)
    (esstar : sstar = ka * kb / (ka + kb)) (etfast : tfast = 2 / (ka + kb))
    (etslow : tslow = (1 / ka + 1 / kb) / 2) :
    (ka + kb + 4 * sstar) / (2 * (ka * kb + sstar * (ka + kb))) = (tslow + tfast) / 2 := by
  subst etslow etfast esstar
  field_simp
  ring

/-- The relative excess tau/tfast − 1 of the mean lifetime over the lifetime at the average breaking rate equals (kb − ka)²/(4·Dd). -/
theorem relative_excess_over_averaged_rate_lifetime (ka kb sw Dd Nn tau tfast : ℝ) (hka : 0 < ka) (hkb : 0 < kb) (hsw : 0 < sw)
    (eDd : Dd = ka * kb + sw * (ka + kb)) (eNn : Nn = ka + kb + 4 * sw)
    (etau : tau = Nn / (2 * Dd)) (etfast : tfast = 2 / (ka + kb)) :
    tau / tfast - 1 = (kb - ka) ^ 2 / (4 * Dd) := by
  subst etfast etau eNn eDd
  field_simp
  ring

/-- A quarter of the rate ratio kb/sw, minus the relative excess lifetime tau/tfast − 1, equals ka·(kb² + sw·(3·kb − ka))/(4·sw·Dd). -/
theorem quarter_rate_ratio_minus_relative_excess_identity (ka kb sw Dd Nn tau tfast : ℝ) (hka : 0 < ka) (hkb : 0 < kb) (hsw : 0 < sw)
    (eDd : Dd = ka * kb + sw * (ka + kb)) (eNn : Nn = ka + kb + 4 * sw)
    (etau : tau = Nn / (2 * Dd)) (etfast : tfast = 2 / (ka + kb)) :
    kb / (4 * sw) - (tau / tfast - 1) = ka * (kb ^ 2 + sw * (3 * kb - ka)) / (4 * sw * Dd) := by
  subst etfast etau eNn eDd
  field_simp
  ring

/-- The mean lifetime equals 1/(2·sw) times the factor (1 + ka/kb + 4·sw/kb)/(1 + ka/kb + ka/sw). -/
theorem lifetime_in_terms_of_rate_ratios (ka kb sw Dd Nn tau : ℝ) (hka : 0 < ka) (hkb : 0 < kb) (hsw : 0 < sw)
    (eDd : Dd = ka * kb + sw * (ka + kb)) (eNn : Nn = ka + kb + 4 * sw)
    (etau : tau = Nn / (2 * Dd)) :
    tau = (1 + ka / kb + 4 * sw / kb) / (2 * sw * (1 + ka / kb + ka / sw)) := by
  subst etau eNn eDd
  field_simp
  ring

/-- The two decay rates lamM and lamP of the survival probability, weighted by Amin and Aplu respectively, add up to the average breaking rate kbar. -/
theorem weighted_decay_rates_equal_average_breaking_rate (ka kb sw dl rr Amin Aplu kbar lamM lamP : ℝ) (hka : 0 < ka) (hkb : 0 < kb)
    (hsw : 0 < sw) (hne : rr ≠ 0) (edl : dl = (kb - ka) / 2) (err : rr = √(sw ^ 2 + dl ^ 2))
    (eAmin : Amin = (1 + sw / rr) / 2) (eAplu : Aplu = (1 - sw / rr) / 2)
    (ekbar : kbar = (ka + kb) / 2) (elamM : lamM = kbar + sw - rr)
    (elamP : lamP = kbar + sw + rr) :
    Amin * lamM + Aplu * lamP = kbar := by
  subst elamP elamM ekbar eAplu eAmin err edl
  field_simp
  ring

/-- The mean lifetime equals (kbar + 2·sw)/Dd, where kbar is the average breaking rate. -/
theorem lifetime_in_terms_of_average_breaking_rate (ka kb sw Dd kbar Nn tau : ℝ) (hka : 0 < ka) (hkb : 0 < kb) (hsw : 0 < sw)
    (eDd : Dd = ka * kb + sw * (ka + kb)) (ekbar : kbar = (ka + kb) / 2)
    (eNn : Nn = ka + kb + 4 * sw) (etau : tau = Nn / (2 * Dd)) :
    (kbar + 2 * sw) / Dd = tau := by
  subst etau eNn ekbar eDd
  field_simp
  ring

/-- The combination of rates (kb + sw)·Nn − Dd equals the square (kb + 2·sw)². -/
theorem rate_combination_is_perfect_square (ka kb sw Dd Nn : ℝ) (hka : 0 < ka) (hkb : 0 < kb) (hsw : 0 < sw)
    (eDd : Dd = ka * kb + sw * (ka + kb)) (eNn : Nn = ka + kb + 4 * sw) :
    (kb + sw) * Nn - Dd = (kb + 2 * sw) ^ 2 := by
  subst eNn eDd
  ring

/-- The negative logarithmic sensitivity of the mean lifetime to the breaking rate in state 1, −(ka/tau)·∂tau/∂ka at fixed kb and sw, equals ka·(kb + 2·sw)²/(Nn·Dd). -/
theorem logarithmic_sensitivity_of_lifetime_to_state_one_rate (ka kb sw Dd Nn tau : ℝ) (hka : 0 < ka) (hkb : 0 < kb) (hsw : 0 < sw)
    (eDd : Dd = ka * kb + sw * (ka + kb)) (eNn : Nn = ka + kb + 4 * sw)
    (etau : tau = Nn / (2 * Dd)) :
    (-ka) * deriv (fun ka ↦ (ka + kb + 4 * sw) / (2 * (ka * kb + sw * (ka + kb)))) ka / tau = ka * (kb + 2 * sw) ^ 2 / (Nn * Dd) := by
  subst etau eNn eDd
  have hder : HasDerivAt (fun ka ↦ (ka + kb + 4 * sw) / (2 * (ka * kb + sw * (ka + kb)))) _ ka :=
    (((hasDerivAt_id' _).add_const kb).add_const (4 * sw)).fun_div ((((hasDerivAt_id' _).mul_const kb).fun_add (((hasDerivAt_id' _).add_const kb).const_mul sw)).const_mul 2) (by positivity)
  rw [hder.deriv]
  field_simp
  ring

end MeanLifetimeOfABondUnder
